import Mathlib

/-!
# Spheres with interface resistance in the differential scheme for composite conductivity

Heat flows steadily and without sources through a composite of conductivity k, treated as uniform. Spheres of radius a and conductivity kp are added in small portions and do not influence each other within a portion. The temperature drops at a sphere's surface by R times the flux crossing it.

Far from a sphere the temperature gradient is G. At distance r from its centre and angle θ to the gradient, the temperature is (G·r − b·G·a³/r²)·cos θ outside and Ci·r·cos θ inside, with b = (ks − k)/(ks + 2k) and the effective sphere conductivity ks = kp/(1 + R·kp/a).

A ball of the composite containing new spheres at volume fraction p is compared with a uniform ball of conductivity kd. In the total volume Vt, the filler fraction is f before a volume dv of composite is replaced by filler.
-/

open Real

namespace SpheresWithInterfaceResistanceInThe

/-- At r = a, k times the radial derivative of the outside temperature profile (without the factor cos θ) equals kp times the inside gradient Ci. The normal heat flux is thus continuous at the sphere's surface. -/
theorem normal_flux_continuous_at_sphere_surface (k kp a R G ks Ci : ℝ) (hk : 0 < k) (hkp : 0 < kp) (ha : 0 < a) (hR : 0 < R) (hG : 0 < G)
    (eks : ks = kp / (1 + R * kp / a))
    (eCi : Ci = 3 * k * G / ((ks + 2 * k) * (1 + R * kp / a))) :
    k * deriv (fun r ↦ G * r - (kp / (1 + R * kp / a) - k) / (kp / (1 + R * kp / a) + 2 * k) * G * a ^ 3 / r ^ 2) a = kp * Ci := by
  subst eCi eks
  have hder : HasDerivAt (fun r ↦ G * r - (kp / (1 + R * kp / a) - k) / (kp / (1 + R * kp / a) + 2 * k) * G * a ^ 3 / r ^ 2) _ a :=
    ((hasDerivAt_id' _).const_mul G).fun_sub ((hasDerivAt_const _ ((kp / (1 + R * kp / a) - k) / (kp / (1 + R * kp / a) + 2 * k) * G * a ^ 3)).fun_div ((hasDerivAt_id' _).fun_pow 2) (by positivity))
  rw [hder.deriv]
  field_simp
  ring

/-- At r = a, the outside temperature profile minus the inside one (both without the factor cos θ) equals R times kp·Ci, the corresponding flux into the sphere. -/
theorem surface_temperature_drop_eq_resistance_mul_flux (k kp a R G ks Ci : ℝ) (hk : 0 < k) (hkp : 0 < kp) (ha : 0 < a) (hR : 0 < R) (hG : 0 < G)
    (eks : ks = kp / (1 + R * kp / a))
    (eCi : Ci = 3 * k * G / ((ks + 2 * k) * (1 + R * kp / a))) :
    G * a - (kp / (1 + R * kp / a) - k) / (kp / (1 + R * kp / a) + 2 * k) * G * a ^ 3 / a ^ 2 - Ci * a = R * kp * Ci := by
  subst eCi eks
  field_simp
  ring

/-- The conductivity kd = k·(1 + 2·b·p)/(1 − b·p) satisfies the condition (kd − k)/(kd + 2·k) = b·p, by which the uniform ball and the ball with spheres have the same dipole term. -/
theorem uniform_ball_conductivity_satisfies_dipole_matching (k p b kd : ℝ) (hk : 0 < k) (hp : 0 < p) (hb : 0 < b) (hne : 1 - b * p ≠ 0)
    (hne1 : kd + 2 * k ≠ 0) (ekd : kd = k * (1 + 2 * b * p) / (1 - b * p)) :
    (kd - k) / (kd + 2 * k) = b * p := by
  subst ekd
  field_simp
  ring

/-- The derivative of the conductivity k·(1 + 2·b·p)/(1 − b·p) with respect to the portion's volume fraction p is 3·k·b at p = 0. -/
theorem deriv_conductivity_at_zero_portion (k b : ℝ) (hk : 0 < k) (hb : 0 < b) (hne : 1 - b * 0 ≠ 0) :
    deriv (fun p ↦ k * (1 + 2 * b * p) / (1 - b * p)) 0 = 3 * k * b := by
  have hder : HasDerivAt (fun p ↦ k * (1 + 2 * b * p) / (1 - b * p)) _ 0 :=
    ((((hasDerivAt_id' _).const_mul (2 * b)).const_add 1).const_mul k).fun_div (((hasDerivAt_id' _).const_mul b).const_sub 1) (by positivity)
  rw [hder.deriv]
  ring

/-- Replacing a volume dv of composite, which already contains filler at fraction f, by pure filler changes the filler fraction by (1 − f)·dv/Vt. -/
theorem filler_fraction_change_on_replacing_composite (Vt dv f : ℝ) (hVt : 0 < Vt) (hdv : 0 < dv) (hf : 0 < f) :
    (f * Vt - f * dv + dv) / Vt - f = (1 - f) * dv / Vt := by
  field_simp
  ring

end SpheresWithInterfaceResistanceInThe
